import Mathlib

/-!
# Transconductance and contact resistance in a depletion-mode organic electrochemical transistor

A p-type film joins a source at zero voltage to a drain at Vd ≤ 0, with an electrolyte at the gate voltage Vg, where 0 ≤ Vg < Vth and Vth is the threshold voltage. The current is steady and the hole mobility μ constant. At local voltage V the mobile charge per volume is C(Vth − Vg + V) while this is positive, otherwise zero, with C a constant capacitance per volume. The drain current is positive when it enters the drain. It is divided by K = WdμC/L, for a film of width W, thickness d and length L. The first two theorems concern ideal contacts. In the third, source and drain each have a contact resistance R, and w = −Vd/(Vth − Vg). There 2(w − 1)/(2 − w)² is the value of KR(Vth − Vg) at the boundary of saturation, for 1 < w < 2.
-/

open Real

namespace TransconductanceAndContactResistanceInA

/-- The derivative of the unsaturated drain current, divided by K, with respect to the gate voltage is −Vd. -/
theorem unsaturated_transconductance_eq_neg_drain_voltage (Vd Vg Vth : ℝ) :
    deriv (fun Vg ↦ (Vth - Vg + Vd / 2) * Vd) Vg = -Vd := by
  have hder : HasDerivAt (fun Vg ↦ (Vth - Vg + Vd / 2) * Vd) _ Vg :=
    (((hasDerivAt_id' _).const_sub Vth).add_const (Vd / 2)).mul_const Vd
  rw [hder.deriv]
  ring

/-- The derivative of the saturated drain current, divided by K, with respect to the gate voltage is Vth − Vg. -/
theorem saturated_transconductance_eq_threshold_sub_gate_voltage (Vg Vth : ℝ) :
    deriv (fun Vg ↦ (-(Vth - Vg) ^ 2) / 2) Vg = Vth - Vg := by
  have hder : HasDerivAt (fun Vg ↦ (-(Vth - Vg) ^ 2) / 2) _ Vg :=
    (((hasDerivAt_id' _).const_sub Vth).fun_pow 2).fun_neg.div_const 2
  rw [hder.deriv]
  ring

/-- When KR(Vth − Vg) equals 2(w − 1)/(2 − w)², the unsaturated current formula with contact resistance gives a voltage drop across each contact of w − 1 in units of Vth − Vg. -/
theorem unsaturated_contact_drop_at_saturation_boundary (w : ℝ) (hw : 0 < w) (hne : 1 + 2 * (w - 1) / (2 - w) ^ 2 * (2 - w) ≠ 0)
    (hne1 : (2 - w) ^ 2 ≠ 0) :
    w / 2 * (2 * (w - 1) / (2 - w) ^ 2) * (2 - w) / (1 + 2 * (w - 1) / (2 - w) ^ 2 * (2 - w)) = w - 1 := by
  grind

end TransconductanceAndContactResistanceInA
